import Mathlib

/-!
# Output admittance of a self-heating transistor

A transistor at fixed gate voltage carries a drain current I(V,T), with slopes g=∂I/∂V and h=∂I/∂T. The power IV heats the channel through a thermal impedance Z with static resistance RR. To first order, the output admittance is (g+hZI)/(1−hZV).

Static example: at drain voltage Vv, the self-consistent current Ist obeys Ist=JJ·(1−aa·θ), with temperature rise θ=RR·Ist·Vv, unheated current JJ=J0·(1+lam·Vv) and positive constants J0, lam, aa. The slopes g and h there are gst and hst.

Single thermal mode: Z=RR/(1+s·tt), with time constant tt and Laplace variable s. Is and Vs are the operating current and voltage, gg=g and ha=−h; all these parameters are positive. At time t after a small voltage step, th and it are the temperature and current changes per unit step voltage, and qq=(1+ha·RR·Vs)/tt is their relaxation rate.
-/

open Real

namespace OutputAdmittanceOfASelfHeating

/-- In the static example, the derivative of the self-heated characteristic JJ/(1 + aa·RR·Vv·JJ) with respect to the drain voltage Vv, with JJ depending on Vv, equals the admittance formula at Z = RR, namely (gst + hst·RR·Ist)/(1 − hst·RR·Vv). -/
theorem static_slope_eq_admittance_formula (J0 lam aa RR Vv JJ Ist gst hst : ℝ) (hJ0 : 0 < J0) (hlam : 0 < lam) (haa : 0 < aa)
    (hRR : 0 < RR) (hVv : 0 < Vv) (hne : 1 - hst * RR * Vv ≠ 0)
    (eJJ : JJ = J0 * (1 + lam * Vv)) (eIst : Ist = JJ / (1 + aa * RR * Vv * JJ))
    (egst : gst = J0 * lam * (1 - aa * RR * Ist * Vv)) (ehst : hst = (-aa) * JJ) :
    deriv (fun Vv ↦ J0 * (1 + lam * Vv) / (1 + aa * RR * Vv * (J0 * (1 + lam * Vv)))) Vv = (gst + hst * RR * Ist) / (1 - hst * RR * Vv) := by
  subst ehst egst eIst eJJ
  have hder : HasDerivAt (fun Vv ↦ J0 * (1 + lam * Vv) / (1 + aa * RR * Vv * (J0 * (1 + lam * Vv)))) _ Vv :=
    ((((hasDerivAt_id' _).const_mul lam).const_add 1).const_mul J0).fun_div ((((hasDerivAt_id' _).const_mul (aa * RR)).fun_mul ((((hasDerivAt_id' _).const_mul lam).const_add 1).const_mul J0)).const_add 1) (by positivity)
  rw [hder.deriv]
  grind

/-- For t > 0, the temperature response th = RR·(Is + gg·Vs)/(1 + ha·RR·Vs)·(1 − exp(−qq·t)) and the current response it = gg − ha·th satisfy the single-mode thermal equation tt·d(th)/dt + th = RR·(Vs·it + Is). Here Vs·it + Is is the first-order power change per unit step voltage. -/
theorem step_response_satisfies_thermal_equation (gg ha Vs Is RR t tt qq th it : ℝ) (hgg : 0 < gg) (hha : 0 < ha) (hVs : 0 < Vs)
    (hIs : 0 < Is) (hRR : 0 < RR) (ht : 0 < t) (htt : 0 < tt)
    (eqq : qq = (1 + ha * RR * Vs) / tt)
    (eth : th = RR * (Is + gg * Vs) / (1 + ha * RR * Vs) * (1 - exp ((-qq) * t)))
    (eit : it = gg - ha * th) :
    tt * deriv (fun t ↦ RR * (Is + gg * Vs) / (1 + ha * RR * Vs) * (1 - exp ((-((1 + ha * RR * Vs) / tt)) * t))) t + th = RR * (Vs * it + Is) := by
  subst eit eth eqq
  have hder : HasDerivAt (fun t ↦ RR * (Is + gg * Vs) / (1 + ha * RR * Vs) * (1 - exp ((-((1 + ha * RR * Vs) / tt)) * t))) _ t :=
    (((hasDerivAt_id' _).const_mul (-((1 + ha * RR * Vs) / tt))).exp.const_sub 1).const_mul (RR * (Is + gg * Vs) / (1 + ha * RR * Vs))
  rw [hder.deriv]
  field_simp
  ring

/-- For real s > 0, the expression gg − ha·RR·(Is + gg·Vs)/(1 + ha·RR·Vs)·qq/(s + qq), taken as s times the Laplace transform of the current step response, equals the admittance formula (gg − ha·Z·Is)/(1 + ha·Z·Vs) with Z = RR/(1 + s·tt). -/
theorem transformed_step_response_eq_admittance_formula (gg ha Vs Is RR s tt qq : ℝ) (hgg : 0 < gg) (hha : 0 < ha) (hVs : 0 < Vs) (hIs : 0 < Is)
    (hRR : 0 < RR) (hs : 0 < s) (htt : 0 < tt) (eqq : qq = (1 + ha * RR * Vs) / tt) :
    gg - ha * RR * (Is + gg * Vs) / (1 + ha * RR * Vs) * qq / (s + qq) = (gg - ha * RR / (1 + s * tt) * Is) / (1 + ha * RR / (1 + s * tt) * Vs) := by
  subst eqq
  field_simp
  ring

end OutputAdmittanceOfASelfHeating
